import Mathlib

/-!
# Cu blocking of Al transport along a grain boundary

Al atoms jump along an Al grain boundary over positions with spacing a. Each jump passes a boundary site, which is open if it holds Al and closed if it holds Cu, independently at each attempt. The attempt frequency is nu, the barrier at an open site Qs, the force on the atom f, and b = 1/(kT). The fraction of closed sites is th.

In equilibrium with the crystal, the Cu-to-Al ratio on the boundary sites is Ys, Yh or Yx, and the closed fraction is this ratio Y divided by 1 + Y. In the crystal, the Cu-to-Al ratio is r and the Cu fraction xx. Cu atoms do not interact. For Ys and Yx, the binding energy of Cu to the boundary is the constant Hs. For Yh, the binding free energy is Hs + s/b², with constant s.
-/

open Real

namespace CuBlockingOfAlTransportAlong

/-- The derivative of the drift velocity with respect to the force, at zero force, is (1 − th)·b·a²·nu·exp(−b·Qs). -/
theorem mobility_with_blocked_sites (b Qs nu a th : ℝ) (hb : 0 < b) (hQs : 0 < Qs) (hnu : 0 < nu) (ha : 0 < a) (hth : 0 < th) :
    deriv (fun f ↦ a * (1 - th) * nu * (exp ((-b) * (Qs - f * a / 2)) - exp ((-b) * (Qs + f * a / 2)))) 0 = (1 - th) * b * a ^ 2 * nu * exp ((-b) * Qs) := by
  have hder : HasDerivAt (fun f ↦ a * (1 - th) * nu * (exp ((-b) * (Qs - f * a / 2)) - exp ((-b) * (Qs + f * a / 2)))) _ 0 :=
    ((((((hasDerivAt_id' _).mul_const a).div_const 2).const_sub Qs).const_mul (-b)).exp.fun_sub (((((hasDerivAt_id' _).mul_const a).div_const 2).const_add Qs).const_mul (-b)).exp).const_mul (a * (1 - th) * nu)
  rw [hder.deriv]
  ring

/-- At fixed r, the negative derivative with respect to b of the logarithm of the rate of completed jumps in one direction, at zero force, is Qs plus Hs times the closed fraction. -/
theorem apparent_activation_energy_of_jump_rate (r b Hs Qs nu Ys : ℝ) (hr : 0 < r) (hb : 0 < b) (hHs : 0 < Hs) (hQs : 0 < Qs)
    (hnu : 0 < nu) (eYs : Ys = r * exp (b * Hs)) :
    -deriv (fun b ↦ log (nu * exp ((-b) * Qs) / (1 + r * exp (b * Hs)))) b = Qs + Hs * Ys / (1 + Ys) := by
  subst eYs
  have hder : HasDerivAt (fun b ↦ log (nu * exp ((-b) * Qs) / (1 + r * exp (b * Hs)))) _ b :=
    ((((hasDerivAt_id' _).fun_neg.mul_const Qs).exp.const_mul nu).fun_div ((((hasDerivAt_id' _).mul_const Hs).exp.const_mul r).const_add 1) (by positivity)).log (by positivity)
  rw [hder.deriv]
  field_simp
  ring

/-- At fixed r, the negative derivative with respect to b of the logarithm of the mobility divided by a² is Qs plus Hs times the closed fraction, minus kT. -/
theorem slope_of_log_mobility (r b Hs Qs nu Ys : ℝ) (hr : 0 < r) (hb : 0 < b) (hHs : 0 < Hs) (hQs : 0 < Qs)
    (hnu : 0 < nu) (eYs : Ys = r * exp (b * Hs)) :
    -deriv (fun b ↦ log (b * nu * exp ((-b) * Qs) / (1 + r * exp (b * Hs)))) b = Qs + Hs * Ys / (1 + Ys) - 1 / b := by
  subst eYs
  have hder : HasDerivAt (fun b ↦ log (b * nu * exp ((-b) * Qs) / (1 + r * exp (b * Hs)))) _ b :=
    ((((hasDerivAt_id' _).mul_const nu).fun_mul ((hasDerivAt_id' _).fun_neg.mul_const Qs).exp).fun_div ((((hasDerivAt_id' _).mul_const Hs).exp.const_mul r).const_add 1) (by positivity)).log (by positivity)
  rw [hder.deriv]
  field_simp
  ring

/-- At fixed r, the product of Hs and the closed fraction has the derivative Hs²·Ys/(1 + Ys)² with respect to b. -/
theorem deriv_of_blocking_energy (r b Hs Ys : ℝ) (hr : 0 < r) (hb : 0 < b) (hHs : 0 < Hs) (eYs : Ys = r * exp (b * Hs)) :
    deriv (fun b ↦ Hs * (r * exp (b * Hs)) / (1 + r * exp (b * Hs))) b = Hs ^ 2 * Ys / (1 + Ys) ^ 2 := by
  subst eYs
  have hder : HasDerivAt (fun b ↦ Hs * (r * exp (b * Hs)) / (1 + r * exp (b * Hs))) _ b :=
    ((((hasDerivAt_id' _).mul_const Hs).exp.const_mul r).const_mul Hs).fun_div ((((hasDerivAt_id' _).mul_const Hs).exp.const_mul r).const_add 1) (by positivity)
  rw [hder.deriv]
  ring

/-- If the binding free energy is Hs + s/b², the negative logarithm of the open fraction has, at fixed r, a derivative with respect to b equal to the closed fraction times Hs − s/b². -/
theorem blocking_energy_for_temperature_dependent_binding (r b Hs s Yh : ℝ) (hr : 0 < r) (hb : 0 < b) (hHs : 0 < Hs) (hs : 0 < s)
    (eYh : Yh = r * exp (b * Hs + s / b)) :
    deriv (fun b ↦ log (1 + r * exp (b * Hs + s / b))) b = Yh / (1 + Yh) * (Hs - s / b ^ 2) := by
  subst eYh
  have hder : HasDerivAt (fun b ↦ log (1 + r * exp (b * Hs + s / b))) _ b :=
    (((((hasDerivAt_id' _).mul_const Hs).fun_add ((hasDerivAt_const _ s).fun_div (hasDerivAt_id' _) (by positivity))).exp.const_mul r).const_add 1).log (by positivity)
  rw [hder.deriv]
  ring

/-- At fixed temperature, the derivative of the logarithm of the mobility with respect to the logarithm of xx is minus the closed fraction divided by 1 − xx. -/
theorem response_of_mobility_to_crystal_composition (b Hs xx Yx : ℝ) (hb : 0 < b) (hHs : 0 < Hs) (hxx : 0 < xx) (hne : 1 - xx ≠ 0)
    (hne1 : 1 + Yx ≠ 0) (eYx : Yx = xx * exp (b * Hs) / (1 - xx)) :
    (-xx) * deriv (fun xx ↦ log (1 + xx * exp (b * Hs) / (1 - xx))) xx = (-Yx) / (1 + Yx) / (1 - xx) := by
  subst eYx
  have hder : HasDerivAt (fun xx ↦ log (1 + xx * exp (b * Hs) / (1 - xx))) _ xx :=
    ((((hasDerivAt_id' _).mul_const (exp (b * Hs))).fun_div ((hasDerivAt_id' _).const_sub 1) hne).const_add 1).log (by positivity)
  rw [hder.deriv]
  field_simp
  ring

end CuBlockingOfAlTransportAlong
